import Mathlib

/-!
# Lag between beam and column in obliquely deposited films

A film grown from a collimated beam at oblique incidence consists of tilted columns. The beam angle a and the column tilt b are measured in radians from the substrate normal, on the same side of it and between 0 and π/2. The premise is the tangent rule tan b = q tan a, with a constant coefficient q between 0 and 1. The symbol t stands for tan a, so the lag a − b of the column behind the beam is arctan t − arctan(q t). For a given q, the largest lag is arctan((1 − q)/(2√q)), and it occurs at the beam angle arctan(1/√q).
-/

open Real

namespace LagBetweenBeamAndColumnIn

/-- The derivative of the lag between beam and column with respect to the tangent t of the beam angle, at fixed q, is (1 − q)(1 − q t²)/((1 + t²)(1 + q² t²)). -/
theorem deriv_lag_wrt_tan_beam_angle (t q : ℝ) (ht : 0 < t) (hq : 0 < q) :
    deriv (fun t ↦ arctan t - arctan (q * t)) t = (1 - q) * (1 - q * t ^ 2) / ((1 + t ^ 2) * (1 + q ^ 2 * t ^ 2)) := by
  have hder : HasDerivAt (fun t ↦ arctan t - arctan (q * t)) _ t :=
    (hasDerivAt_id' _).arctan.fun_sub ((hasDerivAt_id' _).const_mul q).arctan
  rw [hder.deriv]
  field_simp
  ring

/-- The derivative of the largest lag, arctan((1 − q)/(2√q)), with respect to the tangent-rule coefficient q is −1/(√q (1 + q)). -/
theorem deriv_largest_lag_wrt_coefficient (q : ℝ) (hq : 0 < q) :
    deriv (fun q ↦ arctan ((1 - q) / (2 * √q))) q = (-1) / (√q * (1 + q)) := by
  have hder : HasDerivAt (fun q ↦ arctan ((1 - q) / (2 * √q))) _ q :=
    (((hasDerivAt_id' _).const_sub 1).fun_div (((hasDerivAt_id' _).sqrt (by positivity)).const_mul 2) (by positivity)).arctan
  rw [hder.deriv]
  field_simp
  rw [Real.sq_sqrt (by positivity)]
  ring

/-- The derivative of the beam angle of largest lag, arctan(1/√q), with respect to the tangent-rule coefficient q is −1/(2√q (1 + q)). -/
theorem deriv_beam_angle_of_largest_lag_wrt_coefficient (q : ℝ) (hq : 0 < q) :
    deriv (fun q ↦ arctan (1 / √q)) q = (-1) / (2 * √q * (1 + q)) := by
  have hder : HasDerivAt (fun q ↦ arctan (1 / √q)) _ q :=
    ((hasDerivAt_const _ 1).fun_div ((hasDerivAt_id' _).sqrt (by positivity)) (by positivity)).arctan
  rw [hder.deriv]
  field_simp
  rw [Real.sq_sqrt (by positivity)]
  ring

end LagBetweenBeamAndColumnIn
